import Mathlib

/-!
# Extended-system ABF with a harmonic free-energy profile: smoothing correction and CZAR sum

In extended-system adaptive biasing force sampling, a collective variable s (sv) is tied to an auxiliary coordinate λ (lv) by a spring energy k(s − λ)²/2; kk is k and ik is 1/k. Sampling is canonical, with bt = β = 1/(k_B T). The free-energy profile is F(s) = Ks²/2, with Kq = K, and the fixed bias is V(λ) = cλ²/2, with cq = c. Both coordinates range over the real line.

These results of Gaussian integration are taken as given. The mean spring force on λ is −dA_k/dλ, with the smoothed profile A_k(λ) = Kλ²/(2(1 + K/k)) + ln(1 + K/k)/(2β). The mean of λ at fixed s is ⟨λ⟩ₛ = ks/(k + c). The biased density p(s) gives the histogram term −(1/β) d ln p/ds = (K + kc/(k + c))s. The corrected z-averaged restraint (CZAR) estimator adds to this the spring term k(⟨λ⟩ₛ − s).
-/

open Real

namespace ExtendedSystemAbfWithAHarmonic

/-- For positive λ, β and K, the derivative of the smoothed profile A_k(λ) with respect to 1/k, at 1/k = 0, is (K/β − (Kλ)²)/2. This is (k_B T F″(λ) − F′(λ)²)/2 for the harmonic profile F. -/
theorem harmonic_smoothed_profile_first_order_in_inverse_spring_constant (lv bt Kq : ℝ) (hlv : 0 < lv) (hbt : 0 < bt) (hKq : 0 < Kq) (hne : 2 * (1 + Kq * 0) ≠ 0) :
    deriv (fun ik ↦ Kq * lv ^ 2 / (2 * (1 + Kq * ik)) + log (1 + Kq * ik) / (2 * bt)) 0 = (Kq / bt - (Kq * lv) ^ 2) / 2 := by
  have hder : HasDerivAt (fun ik ↦ Kq * lv ^ 2 / (2 * (1 + Kq * ik)) + log (1 + Kq * ik) / (2 * bt)) _ 0 :=
    ((hasDerivAt_const _ (Kq * lv ^ 2)).fun_div ((((hasDerivAt_id' _).const_mul Kq).const_add 1).const_mul 2) (by positivity)).fun_add (((((hasDerivAt_id' _).const_mul Kq).const_add 1).log (by positivity)).div_const (2 * bt))
  rw [hder.deriv]
  ring

/-- For positive s, k, K and c, the histogram term (K + kc/(k + c))s and the spring term k(ks/(k + c) − s) add up to Ks, the gradient F′(s) of the harmonic profile. -/
theorem harmonic_czar_terms_sum_to_free_energy_gradient (sv kk Kq cq : ℝ) (hsv : 0 < sv) (hkk : 0 < kk) (hKq : 0 < Kq) (hcq : 0 < cq) :
    (Kq + kk * cq / (kk + cq)) * sv + kk * (kk * sv / (kk + cq) - sv) = Kq * sv := by
  field_simp
  ring

end ExtendedSystemAbfWithAHarmonic
